import Mathlib

/-!
# Tracer diffusion by vacancy exchange in a three-state model

A dilute tracer diffuses in an equilibrium diamond lattice by exchanging with dilute, unbound vacancies, without driving force. Rates are constant; only the exchange rate w depends on tracer mass. Each jump moves the tracer by ±l along a cube axis (l = bond length/√3). There are three states: an adjacent vacancy on the positive side (+), on the negative side (−), or none (0). An adjacent vacancy escapes at rate k; in state 0, vacancies arrive at rate r per side. States + and − each have stationary probability p. The tracer starts at x = 0 with stationary state probabilities. At time t, dl is the difference X₊ − X₋ of the first moments Xₛ = Σₓ x·Pₛ(x), where Pₛ(x) is the probability of position x and state s. With u = k/2, the correlation factor is u/(u + w). Two isotopes have exchange rates w1 and w2.
-/

open Real

namespace TracerDiffusionByVacancyExchangeIn

/-- With p = r/(k + 2r), the probability flow 2r(1 − 2p) out of state 0 by vacancy arrival equals the flow 2kp into it by vacancy escape. -/
theorem vacancy_arrival_balances_escape (k r p : ℝ) (hk : 0 < k) (hr : 0 < r) (ep : p = r / (k + 2 * r)) :
    2 * r * (1 - 2 * p) = 2 * k * p := by
  subst ep
  field_simp
  ring

/-- With p = r/(k + 2r), the moment difference dl = −2wlp/(2w + k) · (1 − exp(−(2w + k)t)) has time derivative −(2w + k)·dl − 2pwl at every t > 0. -/
theorem moment_difference_solves_relaxation_equation (w k r l t p dl : ℝ) (hw : 0 < w) (hk : 0 < k) (hr : 0 < r) (hl : 0 < l) (ht : 0 < t)
    (ep : p = r / (k + 2 * r))
    (edl : dl = (-2) * w * l * p / (2 * w + k) * (1 - exp ((-(2 * w + k)) * t))) :
    deriv (fun t ↦ (-2) * w * l * (r / (k + 2 * r)) / (2 * w + k) * (1 - exp ((-(2 * w + k)) * t))) t = (-(2 * w + k)) * dl - 2 * p * w * l := by
  subst edl ep
  have hder : HasDerivAt (fun t ↦ (-2) * w * l * (r / (k + 2 * r)) / (2 * w + k) * (1 - exp ((-(2 * w + k)) * t))) _ t :=
    (((hasDerivAt_id' _).const_mul (-(2 * w + k))).exp.const_sub 1).const_mul ((-2) * w * l * (r / (k + 2 * r)) / (2 * w + k))
  rw [hder.deriv]
  field_simp
  ring

/-- The correlation factors f₁ = u/(u + w1) and f₂ = u/(u + w2) of two isotopes with the same u satisfy f₂ − f₁ = f₁f₂(w1 − w2)/u. -/
theorem correlation_factor_difference_between_isotopes (u w1 w2 : ℝ) (hu : 0 < u) (hw1 : 0 < w1) (hw2 : 0 < w2) :
    u / (u + w2) - u / (u + w1) = u / (u + w1) * u / (u + w2) * (w1 - w2) / u := by
  field_simp
  ring

end TracerDiffusionByVacancyExchangeIn
